import Mathlib

/-!
# CEST: labelling efficiency and exchange rate

In chemical exchange saturation transfer (CEST), uncoupled spins 1/2 obey the Bloch equations and jump, with first-order kinetics, between an abundant site A and a dilute site B with population ratio f = [B]/[A]. A continuous radio-frequency field is resonant with B, the two lines are well separated, and longitudinal relaxation at B is neglected. In the steady state, exchange removes longitudinal magnetisation from A with the rate constant f·kk·aa.

Here w is the nutation frequency ω₁ of the field (angular), kk is the rate constant k for jumps from B to A, and r2b is the transverse relaxation rate at B; all three are taken positive. Further, ps = kk + r2b, and aa = w²/(w² + kk·ps) is the labelling efficiency, whose form is taken as given. The theorems are algebraic identities for kk·aa, the loss rate constant divided by f.
-/

open Real

namespace CestLabellingEfficiencyAndExchangeRate

/-- The exchange rate constant times the labelling efficiency, kk·aa, equals w²/(2w + r2b + (kk − w)²/kk). -/
theorem exchange_rate_times_efficiency_completed_square (w kk r2b ps aa : ℝ) (hw : 0 < w) (hkk : 0 < kk) (hr2b : 0 < r2b)
    (hne : 2 * w + r2b + (kk - w) ^ 2 / kk ≠ 0) (eps : ps = kk + r2b)
    (eaa : aa = w ^ 2 / (w ^ 2 + kk * ps)) :
    kk * aa = w ^ 2 / (2 * w + r2b + (kk - w) ^ 2 / kk) := by
  subst eaa eps
  field_simp
  ring

/-- When the exchange rate constant equals the nutation frequency w, its product with the labelling efficiency is (w/2)/(1 + r2b/(2w)). -/
theorem exchange_rate_times_efficiency_at_rate_eq_nutation_frequency (w r2b : ℝ) (hw : 0 < w) (hr2b : 0 < r2b) :
    w * (w ^ 2 / (w ^ 2 + w * (w + r2b))) = w / 2 / (1 + r2b / (2 * w)) := by
  field_simp
  ring

end CestLabellingEfficiencyAndExchangeRate
